import Mathlib

/-!
# Methane threshold for graphene growth on copper in hydrogen

Graphene on a copper foil exchanges carbon with an ideal gas at the same temperature by one net reaction, CH₄ ⇌ C(graphene) + 2 H₂, with equilibrium constant K. At the threshold between growth and etching, the reaction is in equilibrium.

For a gas of methane and hydrogen alone, x is the mole fraction of methane, xs its threshold value, and b = P/(K p°), with total pressure P and standard pressure p°.

For the effect of temperature, th is the absolute temperature, kk the Boltzmann constant, hh the standard reaction enthalpy per carbon atom, ss the standard reaction entropy per carbon atom divided by kk, and ah the hydrogen partial pressure divided by p°. Both hh and ss are taken as independent of temperature, and hh is positive. The threshold methane pressure divided by p° is then ah² exp(hh/(kk th) − ss).
-/

open Real

namespace MethaneThresholdForGrapheneGrowthOn

/-- The ratio of the methane mole fraction x to the square of the hydrogen mole fraction 1 − x has the derivative (1 + x)/(1 − x)³ with respect to x. -/
theorem deriv_methane_fraction_div_hydrogen_fraction_sq (x : ℝ) (hx : 0 < x) (hne : (1 - x) ^ 2 ≠ 0) (hne1 : (1 - x) ^ 3 ≠ 0) :
    deriv (fun x ↦ x / (1 - x) ^ 2) x = (1 + x) / (1 - x) ^ 3 := by
  have hder : HasDerivAt (fun x ↦ x / (1 - x) ^ 2) _ x :=
    (hasDerivAt_id' _).fun_div (((hasDerivAt_id' _).const_sub 1).fun_pow 2) hne
  rw [hder.deriv]
  grind

/-- The methane mole fraction xs = 2b/(1 + 2b + √(1 + 4b)) satisfies the equilibrium condition b(1 − xs)² = xs. -/
theorem threshold_fraction_satisfies_equilibrium (b xs : ℝ) (hb : 0 < b) (exs : xs = 2 * b / (1 + 2 * b + √(1 + 4 * b))) :
    b * (1 - xs) ^ 2 = xs := by
  subst exs
  grind

/-- The same threshold mole fraction xs can be written as (1 + 2b − √(1 + 4b))/(2b). -/
theorem threshold_fraction_alternative_form (b xs : ℝ) (hb : 0 < b) (exs : xs = 2 * b / (1 + 2 * b + √(1 + 4 * b))) :
    (1 + 2 * b - √(1 + 4 * b)) / (2 * b) = xs := by
  subst exs
  grind

/-- At fixed hydrogen pressure, the logarithm of the relative threshold methane pressure has the derivative −hh/(kk th²) with respect to the temperature th. -/
theorem deriv_log_threshold_methane_pressure_temperature (th hh ss kk ah : ℝ) (hth : 0 < th) (hhh : 0 < hh) (hss : 0 < ss) (hkk : 0 < kk)
    (hah : 0 < ah) :
    deriv (fun th ↦ log (ah ^ 2 * exp (hh / (kk * th) - ss))) th = (-hh) / (kk * th ^ 2) := by
  have hder : HasDerivAt (fun th ↦ log (ah ^ 2 * exp (hh / (kk * th) - ss))) _ th :=
    ((((hasDerivAt_const _ hh).fun_div ((hasDerivAt_id' _).const_mul kk) (by positivity)).sub_const ss).exp.const_mul (ah ^ 2)).log (by positivity)
  rw [hder.deriv]
  field_simp
  ring

end MethaneThresholdForGrapheneGrowthOn
